import Mathlib

/-!
# Spin coupling of one s electron to an open shell: the values of 2 s·S

One s electron, with spin operator s and spin 1/2, is coupled to an open shell lⁿ (l ≥ 1) with spin operator S, as in the 3s¹3d⁵ configuration of a manganese ion. The Hamiltonian is non-relativistic and spin-free, and only this one configuration is considered, with the same radial functions for all its states. The exchange integral K between the s orbital and a shell orbital is then common to all shell orbitals, and the spin-dependent part of their interaction is −K·(2 s·S).

In the theorems, Ss is the spin quantum number of the shell, treated as a positive real number; angular momenta are in units of ħ. The total spin Sₜ is Ss + 1/2 or Ss − 1/2. Angular momentum addition, taken as a premise, gives 2 s·S the value Sₜ(Sₜ + 1) − Ss(Ss + 1) − 3/4. The theorems evaluate this expression algebraically in both cases.
-/

open Real

namespace SpinCouplingOfOneSElectron

/-- For total spin Sₜ = Ss + 1/2, the expression Sₜ(Sₜ + 1) − Ss(Ss + 1) − 3/4 for 2 s·S equals Ss. -/
theorem spin_coupling_for_higher_total_spin (Ss : ℝ) (hSs : 0 < Ss) :
    (Ss + 1 / 2) * (Ss + 3 / 2) - Ss * (Ss + 1) - 3 / 4 = Ss := by
  ring

/-- For total spin Sₜ = Ss − 1/2, the expression Sₜ(Sₜ + 1) − Ss(Ss + 1) − 3/4 for 2 s·S equals −(Ss + 1). -/
theorem spin_coupling_for_lower_total_spin (Ss : ℝ) (hSs : 0 < Ss) :
    (Ss - 1 / 2) * (Ss + 1 / 2) - Ss * (Ss + 1) - 3 / 4 = -(Ss + 1) := by
  ring

end SpinCouplingOfOneSElectron
